import Mathlib

/-!
# Three-phonon scattering and temperature rescaling in heat conduction

In a crystal, vibrational modes carry heat and relax through three-phonon processes. Mode i (0, 1 or 2) holds nᵢ quanta on average, and uᵢ = nᵢ + 1/2. Net loss rates of quanta from mode 0 are given in units of the golden-rule prefactor.

Classical molecular dynamics can be run at a temperature T_MD at which its classical energy equals the quantum energy of the harmonic crystal at T. The rescaled conductivity is the classical one at T_MD times dT_MD/dT. It is compared with the quantum conductivity at T for two modes, in the relaxation-time approximation. Here c1 and c2 are the quantum heat capacities of the modes at T. d1 and d2 are the squared group velocity component along the heat flow times the quantum relaxation time at T; e1 and e2 are the same with the classical relaxation time at T_MD. Conductivities are multiplied by the crystal volume.
-/

open Real

namespace ThreePhononScatteringAndTemperatureRescaling

/-- For the decay of mode 0 into modes 1 and 2, the forward rate n₀(1 + n₁)(1 + n₂) minus the reverse rate (1 + n₀)n₁n₂ equals u0(u1 + u2) − u1u2 − 1/4. -/
theorem net_decay_rate_in_terms_of_u (u0 u1 u2 : ℝ) (hu0 : 0 < u0) (hu1 : 0 < u1) (hu2 : 0 < u2) :
    (u0 - 1 / 2) * (u1 + 1 / 2) * (u2 + 1 / 2) - (u0 + 1 / 2) * (u1 - 1 / 2) * (u2 - 1 / 2) = u0 * (u1 + u2) - u1 * u2 - 1 / 4 := by
  ring

/-- For the merging of modes 0 and 1 into mode 2, the forward rate n₀n₁(1 + n₂) minus the reverse rate (1 + n₀)(1 + n₁)n₂ equals u0(u1 − u2) − u1u2 + 1/4. -/
theorem net_absorption_rate_in_terms_of_u (u0 u1 u2 : ℝ) (hu0 : 0 < u0) (hu1 : 0 < u1) (hu2 : 0 < u2) :
    (u0 - 1 / 2) * (u1 - 1 / 2) * (u2 + 1 / 2) - (u0 + 1 / 2) * (u1 + 1 / 2) * (u2 - 1 / 2) = u0 * (u1 - u2) - u1 * u2 + 1 / 4 := by
  ring

/-- For two modes, the quantum conductivity minus the rescaled one is the sum of two parts. One contains the deviations of the heat capacities from their mean, the other the differences between d1, d2 and e1, e2. -/
theorem rescaling_error_eq_sharing_add_relaxation (c1 c2 d1 d2 e1 e2 : ℝ) (hc1 : 0 < c1) (hc2 : 0 < c2) (hd1 : 0 < d1) (hd2 : 0 < d2)
    (he1 : 0 < e1) (he2 : 0 < e2) :
    c1 * d1 + c2 * d2 - (c1 + c2) / 2 * (e1 + e2) = (c1 - (c1 + c2) / 2) * d1 + (c2 - (c1 + c2) / 2) * d2 + (c1 + c2) / 2 * (d1 - e1 + d2 - e2) := by
  ring

end ThreePhononScatteringAndTemperatureRescaling
